import Mathlib

/-!
# Marcus barriers and the Landau–Zener transfer probability in electron hopping

An electron hops between two diabatic states whose energies are parabolas of equal curvature in one classical nuclear coordinate. Here lm is the reorganisation energy λ and dG is the free-energy change ΔG of the transfer 1 → 2. The curves cross at a height (λ + ΔG)²/(4λ) above the minimum of well 1; for the reverse transfer ΔG changes sign.

For |ΔG| < λ, each passage through the crossing changes the state with the Landau–Zener probability P = 1 − exp(−z). The exponent is z = 2πV²/(ħv|ΔF|), with V the electronic coupling, v the speed and ΔF the difference of the two forces at the crossing. Successive passages are incoherent and occur at the same speed, until the trajectory descends into a well and thermalises. A trajectory arriving from well 1 then ends in well 2 with probability W(z) = 2P/(1 + P).
-/

open Real

namespace MarcusBarriersAndTheLandauZener

/-- For a positive reorganisation energy λ, the forward Marcus barrier (λ + ΔG)²/(4λ) minus the backward barrier (λ − ΔG)²/(4λ) equals the free-energy change ΔG. -/
theorem forward_minus_backward_barrier_eq_free_energy_change (lm dG : ℝ) (hlm : 0 < lm) :
    (lm + dG) ^ 2 / (4 * lm) - (lm - dG) ^ 2 / (4 * lm) = dG := by
  field_simp
  ring

/-- For z > 0, with 2 − exp(−z) and its square nonzero, the transfer probability W(z) = 2[1 − exp(−z)]/[2 − exp(−z)] has the derivative dW/dz = 2 exp(−z)/[2 − exp(−z)]² with respect to the Landau–Zener exponent z. -/
theorem transfer_probability_deriv_wrt_landau_zener_exponent (z : ℝ) (hz : 0 < z) (hne : 2 - exp (-z) ≠ 0) (hne1 : (2 - exp (-z)) ^ 2 ≠ 0) :
    deriv (fun z ↦ 2 * (1 - exp (-z)) / (2 - exp (-z))) z = 2 * exp (-z) / (2 - exp (-z)) ^ 2 := by
  have hder : HasDerivAt (fun z ↦ 2 * (1 - exp (-z)) / (2 - exp (-z))) _ z :=
    (((hasDerivAt_id' _).fun_neg.exp.const_sub 1).const_mul 2).fun_div ((hasDerivAt_id' _).fun_neg.exp.const_sub 2) hne
  rw [hder.deriv]
  ring

end MarcusBarriersAndTheLandauZener
